import Mathlib

/-!
# Onset of thermal and free-carrier self-pulsation in a silicon ring diode

A laser drives one mode of a silicon ring diode. Assume instantaneous cavity decay, constant linewidth and linear absorption with line shape L(x) = 1/(1+x²) (Lx, Lxx). In half-linewidths, x or xx is resonance minus laser frequency, x0 its cold value, u the free-carrier blue shift and w the thermal red shift. The shifts relax toward pc·L and pt·L at rates a (inverse carrier lifetime) and b (inverse thermal time). Fu, Fw, vel are the time derivatives of u, w, xx. The strengths are pc = kcs·Ps/a and pt = kts·Ps/b, where Ps is the absorbed power on resonance and kcs, kts are the carrier and thermal shift rates per absorbed power. Gs is a·pc−b·pt, and sl is dL/dx at the steady state. Self-pulsation requires sl·Gs > a+b and sl·(pc−pt) < 1; at onset, sl·Gs = a+b and the squared angular frequency is ab[1−sl·(pc−pt)].
-/

open Real

namespace OnsetOfThermalAndFreeCarrier

/-- The rate of change of the detuning, the difference of the rates of the blue and red shifts, equals −a·u + b·w + Gs·L(xx). -/
theorem detuning_velocity_in_terms_of_shifts (x0 u w a b pc pt Gs xx Lxx Fu Fw vel : ℝ) (ha : 0 < a) (hb : 0 < b) (hpc : 0 < pc)
    (hpt : 0 < pt) (hne : 1 + xx ^ 2 ≠ 0) (eGs : Gs = a * pc - b * pt)
    (exx : xx = x0 + u - w) (eLxx : Lxx = 1 / (1 + xx ^ 2)) (eFu : Fu = a * (pc * Lxx - u))
    (eFw : Fw = b * (pt * Lxx - w)) (evel : vel = Fu - Fw) :
    vel = (-a) * u + b * w + Gs * Lxx := by
  subst evel eFw eFu eLxx exx eGs
  ring

/-- The potential U(x) = ab[(x − x0)²/2 − (pc − pt)·arctan x] for the motion of the detuning has derivative dU/dx = ab[x − x0 − (pc − pt)·L(x)]. -/
theorem derivative_of_detuning_potential (x x0 a b pc pt Lx : ℝ) (ha : 0 < a) (hb : 0 < b) (hpc : 0 < pc) (hpt : 0 < pt)
    (hne : 1 + x ^ 2 ≠ 0) (eLx : Lx = 1 / (1 + x ^ 2)) :
    deriv (fun x ↦ a * b * ((x - x0) ^ 2 / 2 - (pc - pt) * arctan x)) x = a * b * (x - x0 - (pc - pt) * Lx) := by
  subst eLx
  have hder : HasDerivAt (fun x ↦ a * b * ((x - x0) ^ 2 / 2 - (pc - pt) * arctan x)) _ x :=
    (((((hasDerivAt_id' _).sub_const x0).fun_pow 2).div_const 2).fun_sub ((hasDerivAt_id' _).arctan.const_mul (pc - pt))).const_mul (a * b)
  rw [hder.deriv]
  ring

/-- The left side of the first pulsation condition, sl·Gs, minus b times that of the second, sl·(pc − pt), equals sl·pc·(a − b). The thermal strength pt cancels. -/
theorem pulsation_conditions_combination_isolates_carrier_strength (sl a b pc pt Gs : ℝ) (ha : 0 < a) (hb : 0 < b) (hpc : 0 < pc) (hpt : 0 < pt)
    (eGs : Gs = a * pc - b * pt) :
    sl * Gs - b * sl * (pc - pt) = sl * pc * (a - b) := by
  subst eGs
  ring

/-- The left side of the first pulsation condition, sl·Gs, minus a times that of the second, sl·(pc − pt), equals sl·pt·(a − b). The carrier strength pc cancels. -/
theorem pulsation_conditions_combination_isolates_thermal_strength (sl a b pc pt Gs : ℝ) (ha : 0 < a) (hb : 0 < b) (hpc : 0 < pc) (hpt : 0 < pt)
    (eGs : Gs = a * pc - b * pt) :
    sl * Gs - a * sl * (pc - pt) = sl * pt * (a - b) := by
  subst eGs
  ring

/-- With pc = kcs·Ps/a, pt = kts·Ps/b and kcs ≠ kts, the expression ab(a·pt − b·pc)/(a·pc − b·pt) for the squared angular frequency at onset equals (kts·a² − kcs·b²)/(kcs − kts), which does not contain the power Ps. -/
theorem squared_onset_frequency_independent_of_power (a b kcs kts Ps : ℝ) (ha : 0 < a) (hb : 0 < b) (hkcs : 0 < kcs) (hkts : 0 < kts)
    (hPs : 0 < Ps) (hne : a * (kcs * Ps / a) - b * (kts * Ps / b) ≠ 0) (hne1 : kcs - kts ≠ 0) :
    a * b * (a * (kts * Ps / b) - b * (kcs * Ps / a)) / (a * (kcs * Ps / a) - b * (kts * Ps / b)) = (kts * a ^ 2 - kcs * b ^ 2) / (kcs - kts) := by
  field_simp

end OnsetOfThermalAndFreeCarrier
